import Mathlib

/-!
# Faradaic current in pulsed copper plating

A rectangular current pulse, repeated periodically with pauses at zero current, is imposed on a copper electrode in a Cu²⁺ solution. It charges the double layer and drives the two-electron deposition (faradaic) reaction. Surface concentrations and double-layer capacitance are constant. Currents are per unit area, cathodic positive.

The Butler–Volmer law has cathodic transfer coefficient g and anodic 2 − g; z = Fη/(Rθ), with overpotential η = E_eq − E, Faraday constant F, gas constant R and temperature θ. For the pulses, the kinetics are linearised in η. Then t is the time since the pulse began, y the imposed current during the pulse, a the faradaic current at its start, and w the charge-transfer resistance times the double-layer capacitance. P = exp(−t_on/w) and Q = exp(−t_off/w), with pulse length t_on and pause length t_off.
-/

open Real

namespace FaradaicCurrentInPulsedCopperPlating

/-- At zero overpotential, the Butler–Volmer current divided by the exchange current density has slope 2 with respect to z, for every positive cathodic transfer coefficient g. -/
theorem butler_volmer_slope_at_equilibrium (g : ℝ) (hg : 0 < g) :
    deriv (fun z ↦ exp (g * z) - exp ((-(2 - g)) * z)) 0 = 2 := by
  have hder : HasDerivAt (fun z ↦ exp (g * z) - exp ((-(2 - g)) * z)) _ 0 :=
    ((hasDerivAt_id' _).const_mul g).exp.fun_sub ((hasDerivAt_id' _).const_mul (-(2 - g))).exp
  rw [hder.deriv]
  norm_num

/-- During the pulse, the faradaic current i_F = y + (a − y)·exp(−t/w) satisfies the charge balance w·di_F/dt + i_F = y. -/
theorem pulse_faradaic_current_satisfies_charge_balance (t w y a : ℝ) (ht : 0 < t) (hw : 0 < w) (hy : 0 < y) (ha : 0 < a) :
    w * deriv (fun t ↦ y + (a - y) * exp ((-t) / w)) t + y + (a - y) * exp ((-t) / w) = y := by
  have hder : HasDerivAt (fun t ↦ y + (a - y) * exp ((-t) / w)) _ t :=
    (((hasDerivAt_id' _).fun_neg.div_const w).exp.const_mul (a - y)).const_add y
  rw [hder.deriv]
  field_simp
  ring

/-- If the faradaic current at the end of a pulse is (1 − P)/(1 − PQ) times the imposed pulse current, it falls short of the pulse current by the fraction P(1 − Q)/(1 − PQ). -/
theorem shortfall_of_faradaic_current_at_pulse_end (P Q : ℝ) (hP : 0 < P) (hQ : 0 < Q) (hne : 1 - P * Q ≠ 0) :
    1 - (1 - P) / (1 - P * Q) = P * (1 - Q) / (1 - P * Q) := by
  field_simp
  ring

/-- If the faradaic current at the start of a pulse is Q(1 − P)/(1 − PQ) times the imposed pulse current, it falls short of the pulse current by the fraction (1 − Q)/(1 − PQ). -/
theorem shortfall_of_faradaic_current_at_pulse_start (P Q : ℝ) (hP : 0 < P) (hQ : 0 < Q) (hne : 1 - P * Q ≠ 0) :
    1 - Q * (1 - P) / (1 - P * Q) = (1 - Q) / (1 - P * Q) := by
  grind

end FaradaicCurrentInPulsedCopperPlating
